import Mathlib

/-!
# Self-limiting dose in multi-site dopant adsorption

A dopant gas adsorbs on an initially clean surface. Each molecule occupies m sites and brings one dopant atom, so the dose is proportional to the coverage q. Irreversible adsorption is assumed to follow dq/dt = kp(1−q)^m, with time t, pressure p and constant rate coefficient k. With the dimensionless exposure x = k∫p dt, the coverage is 1−exp(−x) for m = 1 and 1−[1+(m−1)x]^(−1/(m−1)) for m > 1.

The symbol a denotes m−1 in the logarithm of the vacant fraction; the fractional increase in exposure in the dose rise; the coefficient in x = at² for a linear pressure ramp, where kp = 2at; and the constant kp when desorption is added. The desorption rate constant is r. The variables x, t, a and r are positive.
-/

open Real

namespace SelfLimitingDoseInMultiSite

/-- For three-site adsorption, the coverage q = 1 − 1/√(1 + 2x) satisfies dq/dx = (1 − q)³. -/
theorem three_site_coverage_satisfies_rate_law (x : ℝ) (hx : 0 < x) :
    deriv (fun x ↦ 1 - 1 / √(1 + 2 * x)) x = (1 / √(1 + 2 * x)) ^ 3 := by
  have hder : HasDerivAt (fun x ↦ 1 - 1 / √(1 + 2 * x)) _ x :=
    ((hasDerivAt_const _ 1).fun_div ((((hasDerivAt_id' _).const_mul 2).const_add 1).sqrt (by positivity)) (by positivity)).const_sub 1
  rw [hder.deriv]
  ring

/-- For one-site adsorption, the coverage q = 1 − exp(−x) satisfies dq/dx = 1 − q. -/
theorem one_site_coverage_satisfies_rate_law (x : ℝ) (hx : 0 < x) :
    deriv (fun x ↦ 1 - exp (-x)) x = 1 - (1 - exp (-x)) := by
  have hder : HasDerivAt (fun x ↦ 1 - exp (-x)) _ x :=
    (hasDerivAt_id' _).fun_neg.exp.const_sub 1
  rw [hder.deriv]
  ring

/-- With a = m − 1 > 0, the logarithm of the vacant fraction, ln(1 − q) = −ln(1 + ax)/a, has the derivative −1/(1 + ax) with respect to the exposure x. -/
theorem derivative_of_log_vacant_fraction (x a : ℝ) (hx : 0 < x) (ha : 0 < a) :
    deriv (fun x ↦ (-log (1 + a * x)) / a) x = (-1) / (1 + a * x) := by
  have hder : HasDerivAt (fun x ↦ (-log (1 + a * x)) / a) _ x :=
    ((((hasDerivAt_id' _).const_mul a).const_add 1).log (by positivity)).fun_neg.div_const a
  rw [hder.deriv]
  field_simp

/-- For the two-site coverage q = x/(1 + x), the relative response of the dose to a relative change in exposure, x(dq/dx)/q, equals 1/(1 + x). -/
theorem two_site_relative_sensitivity_to_exposure (x : ℝ) (hx : 0 < x) :
    x * deriv (fun x ↦ x / (1 + x)) x / (x / (1 + x)) = 1 / (1 + x) := by
  have hder : HasDerivAt (fun x ↦ x / (1 + x)) _ x :=
    (hasDerivAt_id' _).fun_div ((hasDerivAt_id' _).const_add 1) (by positivity)
  rw [hder.deriv]
  field_simp
  ring

/-- For the two-site coverage q = x/(1 + x), raising the exposure from x to (1 + a)x raises the coverage, and hence the dose, by the fraction a/[1 + (1 + a)x]. -/
theorem two_site_dose_rise_for_increased_exposure (x a : ℝ) (hx : 0 < x) (ha : 0 < a) :
    (1 + a) * x / (1 + (1 + a) * x) / (x / (1 + x)) - 1 = a / (1 + (1 + a) * x) := by
  field_simp
  ring

/-- Under a linear pressure ramp with kp = 2at, the two-site coverage q = at²/(1 + at²) satisfies dq/dt = 2at(1 − q)². -/
theorem two_site_coverage_satisfies_rate_law_under_pressure_ramp (a t : ℝ) (ha : 0 < a) (ht : 0 < t) :
    deriv (fun t ↦ a * t ^ 2 / (1 + a * t ^ 2)) t = 2 * a * t * (1 - a * t ^ 2 / (1 + a * t ^ 2)) ^ 2 := by
  have hder : HasDerivAt (fun t ↦ a * t ^ 2 / (1 + a * t ^ 2)) _ t :=
    (((hasDerivAt_id' _).fun_pow 2).const_mul a).fun_div ((((hasDerivAt_id' _).fun_pow 2).const_mul a).const_add 1) (by positivity)
  rw [hder.deriv]
  field_simp
  ring

/-- For one-site adsorption with desorption at constant pressure, with a = kp, the coverage q = [a/(a + r)]·[1 − exp(−(a + r)t)] satisfies dq/dt = a(1 − q) − rq. -/
theorem one_site_coverage_satisfies_rate_law_with_desorption (a r t : ℝ) (ha : 0 < a) (hr : 0 < r) (ht : 0 < t) :
    deriv (fun t ↦ a / (a + r) * (1 - exp ((-(a + r)) * t))) t = a * (1 - a / (a + r) * (1 - exp ((-(a + r)) * t))) - r * a / (a + r) * (1 - exp ((-(a + r)) * t)) := by
  have hder : HasDerivAt (fun t ↦ a / (a + r) * (1 - exp ((-(a + r)) * t))) _ t :=
    (((hasDerivAt_id' _).const_mul (-(a + r))).exp.const_sub 1).const_mul (a / (a + r))
  rw [hder.deriv]
  field_simp
  ring

/-- The one-site coverage with desorption, [a/(a + r)]·[1 − exp(−(a + r)t)] with a = kp, equals x[1 − exp(−(x + rt))]/(x + rt), where x = at is the dimensionless exposure. -/
theorem coverage_with_desorption_in_terms_of_exposure_and_time (a r t : ℝ) (ha : 0 < a) (hr : 0 < r) (ht : 0 < t) :
    a / (a + r) * (1 - exp ((-(a + r)) * t)) = a * t * (1 - exp (-(a * t + r * t))) / (a * t + r * t) := by
  field_simp

end SelfLimitingDoseInMultiSite
